import Mathlib

/-!
# Diabatic crossings and the Shaik–Pross barrier in atom transfer

The transfer X+YZ → XY+Z has reactant and product diabatic curves along x∈[0,1]: parabolas g·x², d+g(1−x)², or lines g·x, d+g(1−x). Here g is the mean vertical gap, d the reaction energy, xc the crossing point, and v = x−xc.

Next, three identical collinear atoms follow the London model, neglecting the terminal pair; energies are measured from separated atoms, in units of the bond energy. Each pair has a Morse singlet y²−2y and a triplet t·y², where y = exp(−a(r−rₑ)), with bond length r, equilibrium length rₑ and inverse length a. Qy and Ky are the Coulomb and exchange parameters. The crossing is the symmetric geometry of lowest adiabatic energy, y = ys. GS is the reactants' vertical gap, fS the crossing's height above the reactants divided by GS, and BS the resonance energy (diabatic minus adiabatic energy at the crossing).
-/

open Real

namespace DiabaticCrossingsAndTheShaikPross

/-- The reactant and product parabolas have the same energy at xc = (g + d)/(2g). -/
theorem parabolas_cross_at_xc (g d xc : ℝ) (hg : 0 < g) (exc : xc = (g + d) / (2 * g)) :
    g * xc ^ 2 = d + g * (1 - xc) ^ 2 := by
  subst exc
  field_simp
  ring

/-- At the crossing point xc, the product parabola has the energy (g + d)²/(4g). -/
theorem parabola_crossing_height (g d xc : ℝ) (hg : 0 < g) (exc : xc = (g + d) / (2 * g)) :
    d + g * (1 - xc) ^ 2 = (g + d) ^ 2 / (4 * g) := by
  subst exc
  field_simp
  ring

/-- At xc, the straight product line has the energy (g + d)/2, half the vertical gap g + d at the reactants. -/
theorem line_crossing_height_is_half_gap (g d xc : ℝ) (hg : 0 < g) (exc : xc = (g + d) / (2 * g)) :
    d + g * (1 - xc) = (g + d) / 2 := by
  subst exc
  field_simp
  ring

/-- At a displacement v > 0 from the crossing, the mean of the two parabolas is the crossing height (g + d)²/(4g) plus d·v + g·v². -/
theorem mean_of_parabolas_past_crossing (g v d xc : ℝ) (hg : 0 < g) (hv : 0 < v) (exc : xc = (g + d) / (2 * g)) :
    (g * (xc + v) ^ 2 + d + g * (1 - xc - v) ^ 2) / 2 = (g + d) ^ 2 / (4 * g) + d * v + g * v ^ 2 := by
  subst exc
  field_simp
  ring

/-- At a displacement v > 0 from the crossing, half the difference of the parabolas, reactant minus product, is g·v. -/
theorem half_difference_of_parabolas_past_crossing (g v d xc : ℝ) (hg : 0 < g) (hv : 0 < v) (exc : xc = (g + d) / (2 * g)) :
    (g * (xc + v) ^ 2 - d - g * (1 - xc - v) ^ 2) / 2 = g * v := by
  subst exc
  field_simp
  ring

/-- For the pair parameters Qy = (1 + t)y²/2 − y and Ky = (t − 1)y²/2 + y, the difference Qy − Ky is the Morse singlet curve y² − 2y. -/
theorem coulomb_minus_exchange_is_morse_singlet (y t Ky Qy : ℝ) (hy : 0 < y) (ht : 0 < t) (eKy : Ky = (t - 1) * y ^ 2 / 2 + y)
    (eQy : Qy = (1 + t) * y ^ 2 / 2 - y) :
    Qy - Ky = y ^ 2 - 2 * y := by
  subst eQy eKy
  ring

/-- The sum of the Coulomb and exchange parameters of a pair is the repulsive triplet curve t·y². -/
theorem coulomb_plus_exchange_is_repulsive_triplet (y t Ky Qy : ℝ) (hy : 0 < y) (ht : 0 < t) (eKy : Ky = (t - 1) * y ^ 2 / 2 + y)
    (eQy : Qy = (1 + t) * y ^ 2 / 2 - y) :
    Qy + Ky = t * y ^ 2 := by
  subst eQy eKy
  ring

/-- The adiabatic energy 2Qy − Ky of the symmetric linear geometry equals (3 + t)y²/2 − 3y. -/
theorem symmetric_adiabatic_energy (y t Ky Qy : ℝ) (hy : 0 < y) (ht : 0 < t) (eKy : Ky = (t - 1) * y ^ 2 / 2 + y)
    (eQy : Qy = (1 + t) * y ^ 2 / 2 - y) :
    2 * Qy - Ky = (3 + t) * y ^ 2 / 2 - 3 * y := by
  subst eQy eKy
  ring

/-- Three halves of the exchange parameter at the equilibrium length (y = 1) equals the vertical gap GS = 3(1 + t)/4. -/
theorem vertical_gap_from_equilibrium_exchange (t GS : ℝ) (ht : 0 < t) (eGS : GS = 3 * (1 + t) / 4) :
    3 * ((t - 1) * 1 ^ 2 / 2 + 1) / 2 = GS := by
  subst eGS
  ring

/-- Half the exchange parameter at ys = 3/(3 + t) equals the resonance energy BS = 3(3 + 5t)/(4(3 + t)²). -/
theorem resonance_energy_from_exchange_at_crossing (t BS ys : ℝ) (ht : 0 < t) (eBS : BS = 3 * (3 + 5 * t) / (4 * (3 + t) ^ 2))
    (eys : ys = 3 / (3 + t)) :
    ((t - 1) * ys ^ 2 / 2 + ys) / 2 = BS := by
  subst eys eBS
  field_simp
  ring

/-- The diabatic energy 2Qy − Ky/2 at y = ys, measured from the reactant energy −1, equals fS·GS, with fS = (4t² + 21t − 9)/(3(1 + t)(3 + t)²). -/
theorem crossing_height_as_fraction_of_gap (t GS fS ys : ℝ) (ht : 0 < t) (eGS : GS = 3 * (1 + t) / 4)
    (efS : fS = (4 * t ^ 2 + 21 * t - 9) / (3 * (1 + t) * (3 + t) ^ 2))
    (eys : ys = 3 / (3 + t)) :
    2 * ((1 + t) * ys ^ 2 / 2 - ys) - ((t - 1) * ys ^ 2 / 2 + ys) / 2 + 1 = fS * GS := by
  subst eys efS eGS
  field_simp
  ring

/-- The Shaik–Pross expression fS·GS − BS for the adiabatic height of the crossing above the reactants equals (2t − 3)/(2(3 + t)). -/
theorem shaik_pross_adiabatic_height (t BS GS fS : ℝ) (ht : 0 < t) (eBS : BS = 3 * (3 + 5 * t) / (4 * (3 + t) ^ 2))
    (eGS : GS = 3 * (1 + t) / 4)
    (efS : fS = (4 * t ^ 2 + 21 * t - 9) / (3 * (1 + t) * (3 + t) ^ 2)) :
    fS * GS - BS = (2 * t - 3) / (2 * (3 + t)) := by
  subst efS eGS eBS
  field_simp
  ring

end DiabaticCrossingsAndTheShaikPross
